import Mathlib

/-!
# Harmonic amplitudes and Landau–Zener exponent of a driven H₃⁺ ring

H₃⁺ is modelled as two noninteracting electrons on three ring sites (radius a, level gap Δ) in a rotating electric field of amplitude E and angular frequency ω. Set g = eEa/(2Δ), with e the elementary charge, and nu = ħω/Δ. The scaled position ⟨x+iy⟩/a is a sum of harmonics proportional to exp(iqωt).

For weak fields off resonance, the Floquet coefficients are taken as given: c(0) ≈ 1, c(±1) ≈ −g/(1∓nu), c(±2) ≈ g²/[(1∓nu)(1∓2nu)]. Then d1w is the signed weak-field amplitude of the co-rotating fundamental (q = 1), and d2w that of the counter-rotating second harmonic (q = −2).

At large g, the electrons change site at avoided crossings with coupling −1/3 (in units of Δ) and detuning swept at rate 2√3·g·nu (in units of Δ²/ħ). The Landau–Zener probability exp(−2π·coupling²/rate) is assumed, and lz denotes the constant π/(9√3).
-/

open Real

namespace HarmonicAmplitudesAndLandauZenerExponent

/-- Off resonance, the sum c(1) + c(−1) of the weak-field coefficients equals the amplitude of the fundamental, d1w = −2g/(1 − nu²). -/
theorem weak_field_fundamental_amplitude (g nu d1w : ℝ) (hg : 0 < g) (hnu : 0 < nu) (hne : 1 - nu ^ 2 ≠ 0) (hne1 : 1 - nu ≠ 0)
    (ed1w : d1w = (-2) * g / (1 - nu ^ 2)) :
    (-g) / (1 - nu) - g / (1 + nu) = d1w := by
  subst ed1w
  field_simp
  ring

/-- Off resonance, the combination c(2) + c(−2) + c(1)·c(−1) of the weak-field coefficients equals the amplitude of the counter-rotating second harmonic, d2w = 3g²/[(1 − nu²)(1 − 4nu²)]. -/
theorem weak_field_second_harmonic_amplitude (g nu d2w : ℝ) (hg : 0 < g) (hnu : 0 < nu) (hne : (1 - nu ^ 2) * (1 - 4 * nu ^ 2) ≠ 0)
    (hne1 : (1 - nu) * (1 - 2 * nu) ≠ 0) (hne2 : (1 - nu) * (1 + nu) ≠ 0)
    (ed2w : d2w = 3 * g ^ 2 / ((1 - nu ^ 2) * (1 - 4 * nu ^ 2))) :
    g ^ 2 / ((1 - nu) * (1 - 2 * nu)) + g ^ 2 / ((1 + nu) * (1 + 2 * nu)) + g ^ 2 / ((1 - nu) * (1 + nu)) = d2w := by
  subst ed2w
  grind

/-- For a coupling of magnitude 1/3 and a sweep rate 2√3·g·nu, the Landau–Zener exponent 2π·coupling²/rate equals lz/(g·nu), with lz = π/(9√3). -/
theorem landau_zener_exponent_per_crossing (g nu lz : ℝ) (hg : 0 < g) (hnu : 0 < nu) (elz : lz = π / (9 * √3)) :
    2 * π * (1 / 3) ^ 2 / (2 * √3 * g * nu) = lz / (g * nu) := by
  subst elz
  ring

end HarmonicAmplitudesAndLandauZenerExponent
